import Mathlib

/-!
# Adatom density and uphill current on a stepped growing surface

Atoms are deposited at rate f (layers per time) on a crystal surface with straight, parallel steps and diffuse with coefficient Dd. A terrace of width ell lies between a descending edge at x = 0 and an ascending step at x = ell. The steady adatom density ρ is zero at the ascending step. The outflow over the descending edge is Dd·ρ/le, where le is the Ehrlich–Schwoebel length. Atoms landing within the distance w0 of that edge drop over it and are incorporated there. For x > w0 the density is A(x + le) − f(x − w0)²/(2Dd), with a constant amplitude A.

At small slope, steps of both signs have the equal spacing lDs, and the mean surface current is ν times the slope, positive ν meaning uphill. The length ls = 2w0 + w0²/le is the terrace width at which the current of a staircase terrace changes sign.
-/

open Real

namespace AdatomDensityAndUphillCurrentOn

/-- With the amplitude A = f(ell − w0)²/(2Dd(ell + le)), the expression for the adatom density at x > w0 vanishes at the ascending step, x = ell. -/
theorem adatom_density_zero_at_ascending_step (ell w0 le f Dd : ℝ) (hell : 0 < ell) (hw0 : 0 < w0) (hle : 0 < le) (hf : 0 < f)
    (hDd : 0 < Dd) :
    f * (ell - w0) ^ 2 / (2 * Dd * (ell + le)) * (ell + le) - f * (ell - w0) ^ 2 / (2 * Dd) = 0 := by
  field_simp
  ring

/-- The coefficient ν, written as lDs times the mean current on a staircase terrace of width lDs, equals its value for w0 = 0, f·le·lDs²/(2(le + lDs)), times the factor 1 − ls/lDs. -/
theorem small_slope_current_coefficient_eq (w0 le f lDs ls : ℝ) (hw0 : 0 < w0) (hle : 0 < le) (hf : 0 < f) (hlDs : 0 < lDs)
    (els : ls = 2 * w0 + w0 ^ 2 / le) :
    lDs * (f * le * (lDs - (2 * w0 + w0 ^ 2 / le)) / (2 * (lDs + le))) = f * le * lDs ^ 2 / (2 * (le + lDs)) * (1 - ls / lDs) := by
  subst els
  field_simp
  ring

end AdatomDensityAndUphillCurrentOn
